import Mathlib

/-!
# Logarithmic slopes of gate current and hot-carrier lifetime against substrate current

An n-channel MOSFET operates in saturation, with a uniform field of magnitude E at the drain end. Electrons enter this region with zero kinetic energy; collisions have constant probability per path length, with mean free path λ, and each resets the kinetic energy to zero. With q the elementary charge, u = 1/(qλE).

Fi, Fb and Fit are the electron energies required for impact ionisation, injection into the gate oxide and interface-trap creation. Ci and Cg are the mean numbers of holes delivered to the substrate per electron arriving at the drain end with energy at least Fi, and of electrons delivered to the gate per arrival with at least Fb. Dc is the charge per width, carried by arrivals with at least Fit, at which the lifetime τ ends. Ci, Cg, Dc and the threshold energies are constant.

For drain current Id, substrate current Isub, gate current Ig and width W, the model gives Isub/Id = Ci·exp(−Fi·u), Ig/Id = Cg·exp(−Fb·u) and τ·Id/W = Dc·exp(Fit·u).
-/

open Real

namespace LogarithmicSlopesOfGateCurrentAnd

/-- The derivative of ln(Ig/Id) with respect to u, divided by that of ln(Isub/Id), equals Fb/Fi, the ratio of the injection energy to the ionisation energy. -/
theorem gate_current_log_slope_against_substrate_current (u Fi Fb Ci Cg : ℝ) (hu : 0 < u) (hFi : 0 < Fi) (hFb : 0 < Fb) (hCi : 0 < Ci)
    (hCg : 0 < Cg) (hne : deriv (fun u ↦ log (Ci * exp ((-Fi) * u))) u ≠ 0) :
    deriv (fun u ↦ log (Cg * exp ((-Fb) * u))) u / deriv (fun u ↦ log (Ci * exp ((-Fi) * u))) u = Fb / Fi := by
  have hder1 : HasDerivAt (fun u ↦ log (Cg * exp ((-Fb) * u))) _ u :=
    (((hasDerivAt_id' _).const_mul (-Fb)).exp.const_mul Cg).log (by positivity)
  have hder2 : HasDerivAt (fun u ↦ log (Ci * exp ((-Fi) * u))) _ u :=
    (((hasDerivAt_id' _).const_mul (-Fi)).exp.const_mul Ci).log (by positivity)
  rw [hder1.deriv, hder2.deriv]
  field_simp

/-- The derivative of ln(τ·Id/W) with respect to u, divided by that of ln(Isub/Id), equals −Fit/Fi, minus the ratio of the trap-creation energy to the ionisation energy. -/
theorem lifetime_log_slope_against_substrate_current (u Fi Fit Ci Dc : ℝ) (hu : 0 < u) (hFi : 0 < Fi) (hFit : 0 < Fit) (hCi : 0 < Ci)
    (hDc : 0 < Dc) (hne : deriv (fun u ↦ log (Ci * exp ((-Fi) * u))) u ≠ 0) :
    deriv (fun u ↦ log (Dc * exp (Fit * u))) u / deriv (fun u ↦ log (Ci * exp ((-Fi) * u))) u = (-Fit) / Fi := by
  have hder1 : HasDerivAt (fun u ↦ log (Dc * exp (Fit * u))) _ u :=
    (((hasDerivAt_id' _).const_mul Fit).exp.const_mul Dc).log (by positivity)
  have hder2 : HasDerivAt (fun u ↦ log (Ci * exp ((-Fi) * u))) _ u :=
    (((hasDerivAt_id' _).const_mul (-Fi)).exp.const_mul Ci).log (by positivity)
  rw [hder1.deriv, hder2.deriv]
  field_simp

end LogarithmicSlopesOfGateCurrentAnd
